import Mathlib

/-!
# Band gap law of silicon and the thermodynamics of a vacancy acceptor

A model of silicon at constant pressure has the band gap en − al·t²/(t + be), where t is the absolute temperature, en the gap extrapolated to zero temperature, and al and be are assumed parameters, all positive. The gap, Egs, is the standard Gibbs energy of creating an electron–hole pair; Ss and Hs are the standard entropy and enthalpy of this pair creation. A vacancy has an acceptor level at a temperature-independent depth dl > 0 below the conduction band edge. The reaction V⁰ → V⁻ + h⁺ then has standard Gibbs energy Egs − dl, entropy Ss and enthalpy Hs − dl. Its standard constant is K = exp(−(Egs − dl)/(kb·t)), with kb the Boltzmann constant. Energies are per reaction event. Derivatives are taken with respect to t or be, with the other parameters held fixed.
-/

open Real

namespace BandGapLawOfSiliconAnd

/-- Minus the temperature derivative of the band gap equals the pair entropy Ss = al·t·(t + 2·be)/(t + be)². -/
theorem pair_entropy_from_gap_law (t al be en Ss : ℝ) (ht : 0 < t) (hal : 0 < al) (hbe : 0 < be) (hen : 0 < en)
    (eSs : Ss = al * t * (t + 2 * be) / (t + be) ^ 2) :
    -deriv (fun t ↦ en - al * t ^ 2 / (t + be)) t = Ss := by
  subst eSs
  have hder : HasDerivAt (fun t ↦ en - al * t ^ 2 / (t + be)) _ t :=
    ((((hasDerivAt_id' _).fun_pow 2).const_mul al).fun_div ((hasDerivAt_id' _).add_const be) (by positivity)).const_sub en
  rw [hder.deriv]
  ring

/-- The band gap minus t times its temperature derivative equals the pair enthalpy Hs = en + al·be·t²/(t + be)². -/
theorem pair_enthalpy_from_gap_law (t al be en Egs Hs : ℝ) (ht : 0 < t) (hal : 0 < al) (hbe : 0 < be) (hen : 0 < en)
    (eEgs : Egs = en - al * t ^ 2 / (t + be))
    (eHs : Hs = en + al * be * t ^ 2 / (t + be) ^ 2) :
    Egs - t * deriv (fun t ↦ en - al * t ^ 2 / (t + be)) t = Hs := by
  subst eHs eEgs
  have hder : HasDerivAt (fun t ↦ en - al * t ^ 2 / (t + be)) _ t :=
    ((((hasDerivAt_id' _).fun_pow 2).const_mul al).fun_div ((hasDerivAt_id' _).add_const be) (by positivity)).const_sub en
  rw [hder.deriv]
  field_simp
  ring

/-- The temperature derivative of the pair entropy is 2·al·be²/(t + be)³. -/
theorem pair_entropy_temperature_derivative (t al be : ℝ) (ht : 0 < t) (hal : 0 < al) (hbe : 0 < be) :
    deriv (fun t ↦ al * t * (t + 2 * be) / (t + be) ^ 2) t = 2 * al * be ^ 2 / (t + be) ^ 3 := by
  have hder : HasDerivAt (fun t ↦ al * t * (t + 2 * be) / (t + be) ^ 2) _ t :=
    (((hasDerivAt_id' _).const_mul al).fun_mul ((hasDerivAt_id' _).add_const (2 * be))).fun_div (((hasDerivAt_id' _).add_const be).fun_pow 2) (by positivity)
  rw [hder.deriv]
  field_simp
  ring

/-- The temperature derivative of the pair enthalpy is 2·al·be²·t/(t + be)³. -/
theorem pair_enthalpy_temperature_derivative (t al be en : ℝ) (ht : 0 < t) (hal : 0 < al) (hbe : 0 < be) (hen : 0 < en) :
    deriv (fun t ↦ en + al * be * t ^ 2 / (t + be) ^ 2) t = 2 * al * be ^ 2 * t / (t + be) ^ 3 := by
  have hder : HasDerivAt (fun t ↦ en + al * be * t ^ 2 / (t + be) ^ 2) _ t :=
    ((((hasDerivAt_id' _).fun_pow 2).const_mul (al * be)).fun_div (((hasDerivAt_id' _).add_const be).fun_pow 2) (by positivity)).const_add en
  rw [hder.deriv]
  field_simp
  ring

/-- For an acceptor level at fixed depth dl below the conduction band edge, the temperature derivative of ln K = −(Egs − dl)/(kb·t) is the reaction enthalpy Hs − dl divided by kb·t². -/
theorem vant_hoff_equation_for_vacancy_acceptor (t al be en dl kb Hs : ℝ) (ht : 0 < t) (hal : 0 < al) (hbe : 0 < be) (hen : 0 < en)
    (hdl : 0 < dl) (hkb : 0 < kb) (eHs : Hs = en + al * be * t ^ 2 / (t + be) ^ 2) :
    deriv (fun t ↦ (-(en - al * t ^ 2 / (t + be) - dl)) / (kb * t)) t = (Hs - dl) / (kb * t ^ 2) := by
  subst eHs
  have hder : HasDerivAt (fun t ↦ (-(en - al * t ^ 2 / (t + be) - dl)) / (kb * t)) _ t :=
    ((((((hasDerivAt_id' _).fun_pow 2).const_mul al).fun_div ((hasDerivAt_id' _).add_const be) (by positivity)).const_sub en).sub_const dl).fun_neg.fun_div ((hasDerivAt_id' _).const_mul kb) (by positivity)
  rw [hder.deriv]
  field_simp
  ring

/-- At fixed t, en and al, the derivative of the band gap with respect to be is al·t²/(t + be)². -/
theorem gap_derivative_in_parameter_be (t al be en : ℝ) (ht : 0 < t) (hal : 0 < al) (hbe : 0 < be) (hen : 0 < en) :
    deriv (fun be ↦ en - al * t ^ 2 / (t + be)) be = al * t ^ 2 / (t + be) ^ 2 := by
  have hder : HasDerivAt (fun be ↦ en - al * t ^ 2 / (t + be)) _ be :=
    ((hasDerivAt_const _ (al * t ^ 2)).fun_div ((hasDerivAt_id' _).const_add t) (by positivity)).const_sub en
  rw [hder.deriv]
  ring

/-- At fixed t and al, the derivative of the pair entropy with respect to be is −2·al·be·t/(t + be)³. -/
theorem pair_entropy_derivative_in_parameter_be (t al be : ℝ) (ht : 0 < t) (hal : 0 < al) (hbe : 0 < be) :
    deriv (fun be ↦ al * t * (t + 2 * be) / (t + be) ^ 2) be = (-2) * al * be * t / (t + be) ^ 3 := by
  have hder : HasDerivAt (fun be ↦ al * t * (t + 2 * be) / (t + be) ^ 2) _ be :=
    ((((hasDerivAt_id' _).const_mul 2).const_add t).const_mul (al * t)).fun_div (((hasDerivAt_id' _).const_add t).fun_pow 2) (by positivity)
  rw [hder.deriv]
  field_simp
  ring

/-- At fixed t, en and al, the derivative of the pair enthalpy with respect to be is al·t²·(t − be)/(t + be)³. -/
theorem pair_enthalpy_derivative_in_parameter_be (t al be en : ℝ) (ht : 0 < t) (hal : 0 < al) (hbe : 0 < be) (hen : 0 < en) :
    deriv (fun be ↦ en + al * be * t ^ 2 / (t + be) ^ 2) be = al * t ^ 2 * (t - be) / (t + be) ^ 3 := by
  have hder : HasDerivAt (fun be ↦ en + al * be * t ^ 2 / (t + be) ^ 2) _ be :=
    ((((hasDerivAt_id' _).const_mul al).mul_const (t ^ 2)).fun_div (((hasDerivAt_id' _).const_add t).fun_pow 2) (by positivity)).const_add en
  rw [hder.deriv]
  field_simp
  ring

end BandGapLawOfSiliconAnd
